import Mathlib

/-!
# Electron-hole generation through interface states at a silicon surface

An interface state at a silicon surface holds at most one additional electron and exchanges carriers only with the two bands. The carriers are nondegenerate.

In equilibrium, u = (E − Eᵢ)/kT and w = (E_F − Eᵢ)/kT are the state energy E and the Fermi level E_F relative to the intrinsic level Eᵢ, and f0 is the probability that the state is occupied. The electron and hole densities at the surface, divided by the intrinsic density nᵢ, are exp w and exp(−w).

Under reverse bias, f is the steady occupation probability. An occupied state emits its electron at the rate en and captures a hole at the rate kp; an empty state emits a hole at the rate ep and captures an electron at the rate kn. Each capture rate is a capture coefficient times the surface density of the carrier.
-/

open Real

namespace ElectronHoleGenerationThroughInterfaceStates

/-- In equilibrium, the electron density in units of nᵢ, times the ratio of the empty to the occupied probability of the state, equals exp u. The Fermi level cancels. -/
theorem equilibrium_electron_emission_factor (u w f0 : ℝ) (ef0 : f0 = 1 / (1 + exp (u - w))) :
    exp w * (1 - f0) / f0 = exp u := by
  subst ef0
  simp only [Real.exp_add, Real.exp_sub, Real.exp_neg]
  field_simp
  ring

/-- In equilibrium, the hole density in units of nᵢ, times the ratio of the occupied to the empty probability of the state, equals exp(−u). The Fermi level cancels. -/
theorem equilibrium_hole_emission_factor (u w f0 : ℝ) (hne : 1 - f0 ≠ 0) (ef0 : f0 = 1 / (1 + exp (u - w))) :
    exp (-w) * f0 / (1 - f0) = exp (-u) := by
  subst ef0
  simp only [Real.exp_add, Real.exp_sub, Real.exp_neg]
  field_simp
  ring

/-- With the occupation probability f = (ep + kn)/(en + ep + kn + kp), the net electron emission rate of the state equals its net hole emission rate. -/
theorem occupation_balances_net_electron_and_hole_emission (en ep kn kp f : ℝ) (hen : 0 < en) (hep : 0 < ep) (hkn : 0 < kn) (hkp : 0 < kp)
    (ef : f = (ep + kn) / (en + ep + kn + kp)) :
    en * f - kn * (1 - f) = ep * (1 - f) - kp * f := by
  subst ef
  field_simp
  ring

/-- At the same occupation probability, the net electron emission rate of the state is (en·ep − kn·kp)/(en + ep + kn + kp). -/
theorem net_generation_rate_of_one_state (en ep kn kp f : ℝ) (hen : 0 < en) (hep : 0 < ep) (hkn : 0 < kn) (hkp : 0 < kp)
    (ef : f = (ep + kn) / (en + ep + kn + kp)) :
    en * f - kn * (1 - f) = (en * ep - kn * kp) / (en + ep + kn + kp) := by
  subst ef
  field_simp
  ring

end ElectronHoleGenerationThroughInterfaceStates
